import Mathlib

/-!
# Gaussian blur and photon-noise roughness of line edges in a resist

A resist absorbs a sinusoidal image of parallel lines as a Poisson process of photons with mean areal density n·(1 + Vc·cos(2πx/p)). Here x runs across the lines, p is the pitch, n is the absorbed photon density averaged over one period, and Vc is the contrast before blur, with 0 < Vc ≤ 1. Each photon adds the same normalised isotropic Gaussian, with standard deviation s along each axis, to the resist signal. The line edges lie where this signal equals n.

To first order in the photon noise, the standard deviation of the local edge position is the roughness σ = p·exp(2π²s²/p²) / (2π·Vc·s·√(4πn)). With the dimensionless blur q = 2πs/p, this is σ = (exp(q²/2)/q) / (Vc·√(4πn)).
-/

open Real

namespace GaussianBlurAndPhotonNoiseRoughness

/-- For q > 0, the derivative of the blur-dependent factor exp(q²/2)/q of the roughness with respect to the dimensionless blur q is exp(q²/2)·(1 − 1/q²). -/
theorem deriv_roughness_blur_factor (q : ℝ) (hq : 0 < q) :
    deriv (fun q ↦ exp (q ^ 2 / 2) / q) q = exp (q ^ 2 / 2) * (1 - 1 / q ^ 2) := by
  have hder : HasDerivAt (fun q ↦ exp (q ^ 2 / 2) / q) _ q :=
    (((hasDerivAt_id' _).fun_pow 2).div_const 2).exp.fun_div (hasDerivAt_id' _) (by positivity)
  rw [hder.deriv]
  field_simp
  ring

/-- At the blur s = p/(2π), the formula for the roughness σ gives √e / (Vc·√(4πn)), an expression without the pitch. -/
theorem roughness_at_blur_pitch_div_two_pi (p n Vc : ℝ) (hp : 0 < p) (hn : 0 < n) (hVc : 0 < Vc) :
    p * exp (2 * π ^ 2 * (p / (2 * π)) ^ 2 / p ^ 2) / (2 * π * Vc * (p / (2 * π)) * √(4 * π * n)) = exp (1 / 2) / (Vc * √(4 * π * n)) := by
  field_simp

end GaussianBlurAndPhotonNoiseRoughness
